import Mathlib

/-!
# Decay of an actuator pressure ripple in an elastic imprint template

Equally pushing actuators press on the frictionless edge of an imprint template, a homogeneous, isotropic, linear elastic half-plane in plane stress without body force. x runs along the edge and y is the depth. The edge pressure ripple is qs·cos(ks·x), with amplitude qs and wavenumber ks = 2π/(actuator spacing); z = ks·y is the scaled depth. Es is Young's modulus and nus is Poisson's ratio.

The ripple stresses (tension positive) are sxx = −qs·S·cos(ks·x), syy = −qs·P·cos(ks·x) and the shear sxy = −qs·T·sin(ks·x), with depth profiles S = (1−z)·exp(−z), P = (1+z)·exp(−z) and T = z·exp(−z).

The displacements along x and y are
u = qs/(Es·ks)·[(1+nus)·z − (1−nus)]·exp(−z)·sin(ks·x),
v = qs/(Es·ks)·[2 + (1+nus)·z]·exp(−z)·cos(ks·x).

The theorems check these given expressions, taking the variables x, y, z, ks, qs, Es and nus positive.
-/

open Real

namespace DecayOfAnActuatorPressureRipple

/-- The shear profile T = z·exp(−z) and the pressure profile P = (1+z)·exp(−z) satisfy dT/dz = P − 2T. -/
theorem shear_profile_derivative (z : ℝ) (hz : 0 < z) :
    deriv (fun z ↦ z * exp (-z)) z = (1 + z) * exp (-z) - 2 * z * exp (-z) := by
  have hder : HasDerivAt (fun z ↦ z * exp (-z)) _ z :=
    (hasDerivAt_id' _).fun_mul (hasDerivAt_id' _).fun_neg.exp
  rw [hder.deriv]
  ring

/-- The pressure profile P = (1+z)·exp(−z) has the slope dP/dz = −z·exp(−z), which is −T. -/
theorem pressure_profile_derivative (z : ℝ) (hz : 0 < z) :
    deriv (fun z ↦ (1 + z) * exp (-z)) z = (-z) * exp (-z) := by
  have hder : HasDerivAt (fun z ↦ (1 + z) * exp (-z)) _ z :=
    ((hasDerivAt_id' _).const_add 1).fun_mul (hasDerivAt_id' _).fun_neg.exp
  rw [hder.deriv]
  ring

/-- At the edge y = 0, the normal stress syy equals −qs·cos(ks·x), the negative of the applied pressure ripple. -/
theorem normal_stress_matches_edge_ripple (x ks qs : ℝ) (hx : 0 < x) (hks : 0 < ks) (hqs : 0 < qs) :
    (-qs) * (1 + ks * 0) * exp ((-ks) * 0) * cos (ks * x) = (-qs) * cos (ks * x) := by
  norm_num

/-- The ripple stresses satisfy the equilibrium equation in the direction along the edge, ∂sxx/∂x = −∂sxy/∂y. -/
theorem stress_equilibrium_along_edge (x y ks qs : ℝ) (hx : 0 < x) (hy : 0 < y) (hks : 0 < ks) (hqs : 0 < qs) :
    deriv (fun x ↦ (-qs) * (1 - ks * y) * exp ((-ks) * y) * cos (ks * x)) x = -deriv (fun y ↦ (-qs) * ks * y * exp ((-ks) * y) * sin (ks * x)) y := by
  have hder1 : HasDerivAt (fun x ↦ (-qs) * (1 - ks * y) * exp ((-ks) * y) * cos (ks * x)) _ x :=
    ((hasDerivAt_id' _).const_mul ks).cos.const_mul ((-qs) * (1 - ks * y) * exp ((-ks) * y))
  have hder2 : HasDerivAt (fun y ↦ (-qs) * ks * y * exp ((-ks) * y) * sin (ks * x)) _ y :=
    (((hasDerivAt_id' _).const_mul ((-qs) * ks)).fun_mul ((hasDerivAt_id' _).const_mul (-ks)).exp).mul_const (sin (ks * x))
  rw [hder1.deriv, hder2.deriv]
  ring

/-- The ripple stresses satisfy the equilibrium equation in the depth direction, ∂sxy/∂x = −∂syy/∂y. -/
theorem stress_equilibrium_in_depth (x y ks qs : ℝ) (hx : 0 < x) (hy : 0 < y) (hks : 0 < ks) (hqs : 0 < qs) :
    deriv (fun x ↦ (-qs) * ks * y * exp ((-ks) * y) * sin (ks * x)) x = -deriv (fun y ↦ (-qs) * (1 + ks * y) * exp ((-ks) * y) * cos (ks * x)) y := by
  have hder1 : HasDerivAt (fun x ↦ (-qs) * ks * y * exp ((-ks) * y) * sin (ks * x)) _ x :=
    ((hasDerivAt_id' _).const_mul ks).sin.const_mul ((-qs) * ks * y * exp ((-ks) * y))
  have hder2 : HasDerivAt (fun y ↦ (-qs) * (1 + ks * y) * exp ((-ks) * y) * cos (ks * x)) _ y :=
    (((((hasDerivAt_id' _).const_mul ks).const_add 1).const_mul (-qs)).fun_mul ((hasDerivAt_id' _).const_mul (-ks)).exp).mul_const (cos (ks * x))
  rw [hder1.deriv, hder2.deriv]
  ring

/-- The displacement u and the ripple stresses satisfy the plane-stress Hooke's law for the strain along the edge, Es·∂u/∂x = sxx − nus·syy. -/
theorem hooke_law_strain_along_edge (x y ks qs Es nus sxx syy : ℝ) (hx : 0 < x) (hy : 0 < y) (hks : 0 < ks) (hqs : 0 < qs)
    (hEs : 0 < Es) (hnus : 0 < nus)
    (esxx : sxx = (-qs) * (1 - ks * y) * exp ((-ks) * y) * cos (ks * x))
    (esyy : syy = (-qs) * (1 + ks * y) * exp ((-ks) * y) * cos (ks * x)) :
    Es * deriv (fun x ↦ qs / (Es * ks) * ((1 + nus) * ks * y - (1 - nus)) * exp ((-ks) * y) * sin (ks * x)) x = sxx - nus * syy := by
  subst esyy esxx
  have hder : HasDerivAt (fun x ↦ qs / (Es * ks) * ((1 + nus) * ks * y - (1 - nus)) * exp ((-ks) * y) * sin (ks * x)) _ x :=
    ((hasDerivAt_id' _).const_mul ks).sin.const_mul (qs / (Es * ks) * ((1 + nus) * ks * y - (1 - nus)) * exp ((-ks) * y))
  rw [hder.deriv]
  field_simp
  ring

/-- The displacement v and the ripple stresses satisfy the plane-stress Hooke's law for the strain in the depth direction, Es·∂v/∂y = syy − nus·sxx. -/
theorem hooke_law_strain_in_depth (x y ks qs Es nus sxx syy : ℝ) (hx : 0 < x) (hy : 0 < y) (hks : 0 < ks) (hqs : 0 < qs)
    (hEs : 0 < Es) (hnus : 0 < nus)
    (esxx : sxx = (-qs) * (1 - ks * y) * exp ((-ks) * y) * cos (ks * x))
    (esyy : syy = (-qs) * (1 + ks * y) * exp ((-ks) * y) * cos (ks * x)) :
    Es * deriv (fun y ↦ qs / (Es * ks) * (2 + (1 + nus) * ks * y) * exp ((-ks) * y) * cos (ks * x)) y = syy - nus * sxx := by
  subst esyy esxx
  have hder : HasDerivAt (fun y ↦ qs / (Es * ks) * (2 + (1 + nus) * ks * y) * exp ((-ks) * y) * cos (ks * x)) _ y :=
    (((((hasDerivAt_id' _).const_mul ((1 + nus) * ks)).const_add 2).const_mul (qs / (Es * ks))).fun_mul ((hasDerivAt_id' _).const_mul (-ks)).exp).mul_const (cos (ks * x))
  rw [hder.deriv]
  field_simp
  ring

/-- The displacements u and v and the ripple shear stress satisfy Hooke's law for shear, Es·(∂u/∂y + ∂v/∂x) = 2·(1+nus)·sxy. -/
theorem hooke_law_shear_strain (x y ks qs Es nus sxy : ℝ) (hx : 0 < x) (hy : 0 < y) (hks : 0 < ks) (hqs : 0 < qs)
    (hEs : 0 < Es) (hnus : 0 < nus)
    (esxy : sxy = (-qs) * ks * y * exp ((-ks) * y) * sin (ks * x)) :
    Es * (deriv (fun y ↦ qs / (Es * ks) * ((1 + nus) * ks * y - (1 - nus)) * exp ((-ks) * y) * sin (ks * x)) y + deriv (fun x ↦ qs / (Es * ks) * (2 + (1 + nus) * ks * y) * exp ((-ks) * y) * cos (ks * x)) x) = 2 * (1 + nus) * sxy := by
  subst esxy
  have hder1 : HasDerivAt (fun y ↦ qs / (Es * ks) * ((1 + nus) * ks * y - (1 - nus)) * exp ((-ks) * y) * sin (ks * x)) _ y :=
    (((((hasDerivAt_id' _).const_mul ((1 + nus) * ks)).sub_const (1 - nus)).const_mul (qs / (Es * ks))).fun_mul ((hasDerivAt_id' _).const_mul (-ks)).exp).mul_const (sin (ks * x))
  have hder2 : HasDerivAt (fun x ↦ qs / (Es * ks) * (2 + (1 + nus) * ks * y) * exp ((-ks) * y) * cos (ks * x)) _ x :=
    ((hasDerivAt_id' _).const_mul ks).cos.const_mul (qs / (Es * ks) * (2 + (1 + nus) * ks * y) * exp ((-ks) * y))
  rw [hder1.deriv, hder2.deriv]
  field_simp
  ring

end DecayOfAnActuatorPressureRipple
